import Mathlib

/-!
# Thermoelastic damping of longitudinal bar modes

A thin, linear elastic bar vibrates along its axis at small amplitude. Its ends are held at zero axial displacement, its sides are stress-free, and no heat crosses its surface. Lateral inertia is neglected, temperature is uniform over each cross-section, and heat flows by Fourier's law.

Ys is the isothermal Young's modulus, av the linear expansion coefficient along the axis, Ts the mean absolute temperature, rs the density and ks the thermal conductivity. Cs and Ce are the heat capacities per volume at constant stress and at constant axial strain. w is the angular frequency of the adiabatic mode with wave number q.

Free motion varies as exp(z·w·t), where z³ + ee·z² + z + ee·rr = 0, with ee = ks·q²/(Ce·w) and rr = Ce/Cs. For real z, yy is defined by z = −ee·yy.
-/

open Real

namespace ThermoelasticDampingOfLongitudinalBarModes

/-- The adiabatic modulus, whose reciprocal is 1/Ys − av²·Ts/Cs, equals the isothermal Young's modulus times the ratio of the heat capacity at constant stress to that at constant axial strain. -/
theorem adiabatic_modulus_eq_isothermal_mul_heat_capacity_ratio (av Ts Cs Ys Ce : ℝ) (hav : 0 < av) (hTs : 0 < Ts) (hCs : 0 < Cs) (hYs : 0 < Ys)
    (hne : 1 / Ys - av ^ 2 * Ts / Cs ≠ 0) (hne1 : Ce ≠ 0) (eCe : Ce = Cs - Ys * av ^ 2 * Ts) :
    1 / (1 / Ys - av ^ 2 * Ts / Cs) = Ys * Cs / Ce := by
  subst eCe
  field_simp

/-- At z = −ee·yy, the left side of the cubic for the free motion equals ee times rr − yy + ee²·yy²·(1 − yy). -/
theorem characteristic_cubic_at_neg_ee_mul_yy (ee yy rr : ℝ) (hee : 0 < ee) (hyy : 0 < yy) (hrr : 0 < rr) :
    ((-ee) * yy) ^ 3 + ee * ((-ee) * yy) ^ 2 - ee * yy + ee * rr = ee * (rr - yy + ee ^ 2 * yy ^ 2 * (1 - yy)) := by
  ring

/-- The leading-order inverse quality factor in the nearly adiabatic regime, ee·(1 − rr), equals rs·ks·av²·Ts·w/Cs². Here q² is written as rs·w² divided by the adiabatic modulus Ys·Cs/Ce. -/
theorem leading_order_inverse_quality_factor_eq (w ks av Ts Cs Ys rs Ce : ℝ) (hw : 0 < w) (hks : 0 < ks) (hav : 0 < av) (hTs : 0 < Ts)
    (hCs : 0 < Cs) (hYs : 0 < Ys) (hrs : 0 < rs) (hne : Ce * w ≠ 0)
    (eCe : Ce = Cs - Ys * av ^ 2 * Ts) :
    ks * (rs * w ^ 2 * Ce / (Ys * Cs)) / (Ce * w) * (1 - Ce / Cs) = rs * ks * av ^ 2 * Ts * w / Cs ^ 2 := by
  subst eCe
  grind

end ThermoelasticDampingOfLongitudinalBarModes
